import Mathlib

/-!
# Crystallization time of a thin glass film

A laterally unlimited glass film of thickness d crystallizes at constant temperature. Nuclei appear at random in the remaining glass, at a constant rate J per unit volume and time, and crystals grow at constant speed v until they meet another crystal or a film surface. For a target crystalline fraction X between 0 and 1, B = −ln(1 − X). The thin-film law gives the time t₀ to reach X through t₀³ = 3B/(π J d v²).

The number a = (d/(v t₀))²/3 measures the effect of finite thickness. Let N be the mean number of nuclei that could have reached a given point by time t in free growth, with fictitious nuclei inside crystals counted at the same rate J. Then N/B is at least s³ − 3 a s, where s = t/t₀.
-/

open Real

namespace CrystallizationTimeOfAThinGlass

/-- At the time t = (1 + a) t₀, the lower bound s³ − 3 a s on N/B equals 1 + a³. -/
theorem scaled_nuclei_bound_at_one_add_a (a : ℝ) (ha : 0 < a) :
    (1 + a) ^ 3 - 3 * a * (1 + a) = 1 + a ^ 3 := by
  ring

/-- The cube of the ratio of the film thickness d to the radius v t₀ of the oldest possible crystal at time t₀ equals π J d⁴/(3 B v). -/
theorem thickness_to_crystal_radius_ratio_cubed (d v J B : ℝ) (hd : 0 < d) (hv : 0 < v) (hJ : 0 < J) (hB : 0 < B) :
    d ^ 3 / (v ^ 3 * (3 * B / (π * J * d * v ^ 2))) = π * J * d ^ 4 / (3 * B * v) := by
  field_simp

end CrystallizationTimeOfAThinGlass
